import Mathlib

/-!
# Threshold drift and floating-gate potential in a two-capacitor memory cell

A floating gate with charge qs (initial charge where time ts appears) couples quasi-statically through constant capacitances cg to a control gate at voltage vc and cx to a channel at vb. The threshold is the control-gate voltage bringing the floating gate to potential vs at vb=0. A constant inward electron current ia leaves charge qs−ia·ts; cur is the initial outward electron current of an erase.

Erasing follows the assumed Fowler–Nordheim law I = −asa·E²·exp(−ba/E), with E the field across a tunnel dielectric of thickness da, asa the prefactor times tunnel area, and ba a field constant. At fixed terminal voltages, x = ba/E = xa+log(1+ts/ta), with initial value xa and time constant ta. The total capacitance is cg+cx, except in tunnel_field_satisfies_fowler_nordheim_rate_equation, where cg itself denotes it. For a nonlinear channel, vp is the floating-gate potential and vd a voltage scale.
-/

open Real

namespace ThresholdDriftAndFloatingGatePotential

/-- With the floating gate at potential (cg·vc + cx·vb + qs)/(cg + cx), the charges on the two capacitors add up to qs. -/
theorem floating_gate_potential_satisfies_gauss_law (cg cx qs vc vb : ℝ) (hcg : 0 < cg) (hcx : 0 < cx) :
    cg * ((cg * vc + cx * vb + qs) / (cg + cx) - vc) + cx * ((cg * vc + cx * vb + qs) / (cg + cx) - vb) = qs := by
  field_simp
  ring

/-- With the channel grounded and the control gate at the threshold vs·(cg + cx)/cg − qs/cg, the floating-gate potential equals the read level vs. -/
theorem threshold_voltage_meets_read_criterion (cg cx vs qs : ℝ) (hcg : 0 < cg) (hcx : 0 < cx) (hvs : 0 < vs) :
    (cg * (vs * (cg + cx) / cg - qs / cg) + qs) / (cg + cx) = vs := by
  field_simp
  ring

/-- Under a constant inward electron current ia, the threshold changes at the rate ia/cg. -/
theorem threshold_drift_eq_current_div_control_capacitance (cg cx vs ts qs ia : ℝ) (hcg : 0 < cg) (hcx : 0 < cx) (hvs : 0 < vs) (hts : 0 < ts) :
    deriv (fun ts ↦ vs * (cg + cx) / cg - (qs - ia * ts) / cg) ts = ia / cg := by
  have hder : HasDerivAt (fun ts ↦ vs * (cg + cx) / cg - (qs - ia * ts) / cg) _ ts :=
    ((((hasDerivAt_id' _).const_mul ia).const_sub qs).div_const cg).const_sub (vs * (cg + cx) / cg)
  rw [hder.deriv]
  ring

/-- At fixed terminal voltages and a constant inward electron current ia, the floating-gate potential changes at the rate −ia/(cg + cx). -/
theorem floating_gate_rate_eq_neg_current_div_total_capacitance (cg cx ts qs vc vb ia : ℝ) (hcg : 0 < cg) (hcx : 0 < cx) (hts : 0 < ts) :
    deriv (fun ts ↦ (cg * vc + cx * vb + qs - ia * ts) / (cg + cx)) ts = (-ia) / (cg + cx) := by
  have hder : HasDerivAt (fun ts ↦ (cg * vc + cx * vb + qs - ia * ts) / (cg + cx)) _ ts :=
    (((hasDerivAt_id' _).const_mul ia).const_sub (cg * vc + cx * vb + qs)).div_const (cg + cx)
  rw [hder.deriv]
  ring

/-- With the control gate grounded, the channel voltage minus the floating-gate potential equals the coupling ratio cg/(cg + cx) times the sum of vb and −qs/cg, the threshold shift from the neutral cell. -/
theorem tunnel_voltage_in_terms_of_threshold_shift (cg cx qs vb : ℝ) (hcg : 0 < cg) (hcx : 0 < cx) :
    vb - (cx * vb + qs) / (cg + cx) = cg / (cg + cx) * (vb - qs / cg) := by
  field_simp
  ring

/-- With cg here the total capacitance and τ = cg·da·exp(xa)/(asa·ba), the field E = ba/(xa + log(1 + ts/τ)) changes at the rate I/(cg·da). Here I = −asa·E²·exp(−xa)/(1 + ts/τ) is the Fowler–Nordheim current at that field. -/
theorem tunnel_field_satisfies_fowler_nordheim_rate_equation (cg ts xa da ba asa : ℝ) (hcg : 0 < cg) (hts : 0 < ts) (hxa : 0 < xa) (hda : 0 < da)
    (hba : 0 < ba) (hasa : 0 < asa)
    (hne : xa + log (1 + ts * asa * ba / (cg * da * exp xa)) ≠ 0) :
    deriv (fun ts ↦ ba / (xa + log (1 + ts * asa * ba / (cg * da * exp xa)))) ts = (-asa) * (ba / (xa + log (1 + ts * asa * ba / (cg * da * exp xa)))) ^ 2 * exp (-xa) / (1 + ts * asa * ba / (cg * da * exp xa)) / (cg * da) := by
  have hder : HasDerivAt (fun ts ↦ ba / (xa + log (1 + ts * asa * ba / (cg * da * exp xa)))) _ ts :=
    (hasDerivAt_const _ ba).fun_div (((((((hasDerivAt_id' _).mul_const asa).mul_const ba).div_const (cg * da * exp xa)).const_add 1).log (by positivity)).const_add xa) hne
  rw [hder.deriv]
  simp only [Real.exp_add, Real.exp_sub, Real.exp_neg]
  field_simp
  ring

/-- In the erase at fixed terminal voltages, the threshold change −(ta·xa·cur/cg)·(1 − xa/x) has time derivative I/cg, where I = −cur·(xa/x)²/(1 + ts/ta) is the inward electron current. -/
theorem erase_transient_threshold_rate (cg cur ts xa ta : ℝ) (hcg : 0 < cg) (hcur : 0 < cur) (hts : 0 < ts) (hxa : 0 < xa)
    (hta : 0 < ta) (hne : xa + log (1 + ts / ta) ≠ 0) :
    deriv (fun ts ↦ (-(ta * xa * cur / cg)) * (1 - xa / (xa + log (1 + ts / ta)))) ts = (-cur) / (1 + ts / ta) * (xa / (xa + log (1 + ts / ta))) ^ 2 / cg := by
  have hder : HasDerivAt (fun ts ↦ (-(ta * xa * cur / cg)) * (1 - xa / (xa + log (1 + ts / ta)))) _ ts :=
    (((hasDerivAt_const _ xa).fun_div (((((hasDerivAt_id' _).div_const ta).const_add 1).log (by positivity)).const_add xa) hne).const_sub 1).const_mul (-(ta * xa * cur / cg))
  rw [hder.deriv]
  field_simp
  ring

/-- In the erase at fixed terminal voltages, the floating-gate potential relative to the channel, −(ta·xa·cur/(cg + cx))·xa/x, has time derivative −I/(cg + cx), where I = −cur·(xa/x)²/(1 + ts/ta) is the inward electron current. -/
theorem erase_transient_floating_gate_rate (cg cx cur ts xa ta : ℝ) (hcg : 0 < cg) (hcx : 0 < cx) (hcur : 0 < cur) (hts : 0 < ts)
    (hxa : 0 < xa) (hta : 0 < ta) (hne : xa + log (1 + ts / ta) ≠ 0) :
    deriv (fun ts ↦ (-(ta * xa * cur / (cg + cx))) * xa / (xa + log (1 + ts / ta))) ts = cur / (1 + ts / ta) * (xa / (xa + log (1 + ts / ta))) ^ 2 / (cg + cx) := by
  have hder : HasDerivAt (fun ts ↦ (-(ta * xa * cur / (cg + cx))) * xa / (xa + log (1 + ts / ta))) _ ts :=
    (hasDerivAt_const _ ((-(ta * xa * cur / (cg + cx))) * xa)).fun_div (((((hasDerivAt_id' _).div_const ta).const_add 1).log (by positivity)).const_add xa) hne
  rw [hder.deriv]
  field_simp
  ring

/-- With the control gate grounded, a constant outward electron current cur, and the channel voltage ramped up from vb at the rate cur/cg, the floating-gate potential rises at the rate cur/cg. -/
theorem floating_gate_rate_under_channel_ramp (cg cx cur ts qs vb : ℝ) (hcg : 0 < cg) (hcx : 0 < cx) (hcur : 0 < cur) (hts : 0 < ts) :
    deriv (fun ts ↦ (cx * (vb + cur * ts / cg) + qs + cur * ts) / (cg + cx)) ts = cur / cg := by
  have hder : HasDerivAt (fun ts ↦ (cx * (vb + cur * ts / cg) + qs + cur * ts) / (cg + cx)) _ ts :=
    (((((((hasDerivAt_id' _).const_mul cur).div_const cg).const_add vb).const_mul cx).add_const qs).fun_add ((hasDerivAt_id' _).const_mul cur)).div_const (cg + cx)
  rw [hder.deriv]
  field_simp
  ring

/-- For a nonlinear channel with tunnel-capacitor charge 2·cx·vd·(√(1 + vp/vd) − 1), the derivative of this charge with respect to the floating-gate potential vp is cx/√(1 + vp/vd) for vp > 0. -/
theorem nonlinear_channel_differential_capacitance (cx vd vp : ℝ) (hcx : 0 < cx) (hvd : 0 < vd) (hvp : 0 < vp) :
    deriv (fun vp ↦ 2 * cx * vd * (√(1 + vp / vd) - 1)) vp = cx / √(1 + vp / vd) := by
  have hder : HasDerivAt (fun vp ↦ 2 * cx * vd * (√(1 + vp / vd) - 1)) _ vp :=
    (((((hasDerivAt_id' _).div_const vd).const_add 1).sqrt (by positivity)).sub_const 1).const_mul (2 * cx * vd)
  rw [hder.deriv]
  field_simp

end ThresholdDriftAndFloatingGatePotential
